import Mathlib

/-!
# Natural orbitals and occupations in a two-orbital model of H⁻

The radial correlation of the two-electron singlet H⁻ is modelled by the spatial wave function Ψ ∝ u(r₁)v(r₂) + v(r₁)u(r₂), where u and v are real, normalized exponential orbitals with different exponents. The symbol s is their overlap integral, so 0 < s < 1. The symbols u1 and v1 are the values of u and v at the position r₁ of electron 1, and u2 and v2 are their values at the position r₂ of electron 2.

The natural orbitals are φ₊ = (u + v)/√(2(1 + s)) and φ₋ = (u − v)/√(2(1 − s)). Their occupations, the eigenvalues of the spin-summed one-body density matrix, are taken as given: n₊ = (1 + s)²/(1 + s²) and n₋ = (1 − s)²/(1 + s²). The theorems are algebraic identities between real numbers.
-/

open Real

namespace NaturalOrbitalsAndOccupationsInA

/-- For positive overlap s ≠ 1, the combination (1 + s)φ₊(r₁)φ₊(r₂) − (1 − s)φ₋(r₁)φ₋(r₂), with the orbital products written out in u and v, equals the unnormalized wave function u(r₁)v(r₂) + v(r₁)u(r₂). -/
theorem wave_function_diagonal_in_sum_and_difference_orbitals (u1 u2 v1 v2 s : ℝ) (hs : 0 < s) (hne : 2 * (1 - s) ≠ 0) :
    (1 + s) * (u1 + v1) * (u2 + v2) / (2 * (1 + s)) - (1 - s) * (u1 - v1) * (u2 - v2) / (2 * (1 - s)) = u1 * v2 + v1 * u2 := by
  grind

/-- For positive overlap s, the occupations n₊ = (1 + s)²/(1 + s²) and n₋ = (1 − s)²/(1 + s²) add up to 2, the number of electrons. -/
theorem natural_occupations_sum_to_two (s : ℝ) (hs : 0 < s) :
    (1 + s) ^ 2 / (1 + s ^ 2) + (1 - s) ^ 2 / (1 + s ^ 2) = 2 := by
  field_simp
  ring

end NaturalOrbitalsAndOccupationsInA
